import Mathlib

/-!
# Averaging n or n² over the bonds of silicon nitride

The atomic ratio N/Si of a silicon nitride film is inferred from its refractive index n. Each Si has four bonds, each N has three, all to Si, and none dangle. The film is non-magnetic, isotropic and free of absorption, with all indices at one wavelength. Either n is averaged over the bonds, or n² is, which follows from additive bond polarisabilities with equal volume per bond and the macroscopic field acting on every bond.

w is the Si–Si share of all bonds, p the index of amorphous silicon, q that of Si₃N₄, and s = (p − q)/(p + q). Going from the average of n to that of n² at a given film index changes the inferred N/Si, to first order in s, by (8/3) s w₀(1 − w₀)/(1 + w₀)², where w₀ is the Si–Si share inferred by averaging n.
-/

open Real

namespace AveragingNOrNOverThe

/-- For a given Si–Si share w, the bond average of n² exceeds the square of the bond average of n by w(1 − w)(p − q)². -/
theorem mean_sq_index_sub_sq_mean_index (w p q : ℝ) (hw : 0 < w) (hp : 0 < p) (hq : 0 < q) :
    w * p ^ 2 + (1 - w) * q ^ 2 - (w * p + (1 - w) * q) ^ 2 = w * (1 - w) * (p - q) ^ 2 := by
  ring

/-- At w₀ = 1/3, the first-order correction to N/Si equals s/3. -/
theorem first_correction_at_one_third_share (s : ℝ) (hs : 0 < s) :
    8 / 3 * s * (1 / 3) * (1 - 1 / 3) / (1 + 1 / 3) ^ 2 = s / 3 := by
  ring

end AveragingNOrNOverThe
